import Mathlib

/-!
# Reversible Langmuir uptake of triethyl phosphate on an oxide-covered wafer

An oxide-covered wafer waits in air that contains triethyl phosphate vapour. The oxide has identical, independent adsorption sites, each holding at most one molecule. Molecules adsorb and desorb intact and do not react during the wait. The vapour concentration and the rates are constant.

Ss is the number of sites per unit area, a the adsorption rate per empty site, b the desorption rate per filled site, and t the waiting time. Densities are mean numbers of adsorbed molecules per unit area: Nt is the density at time t on an initially clean wafer, Es = a·Ss/(a + b) the steady density, and L the allowed density. For a wafer that already carries molecules at t = 0, u is the ratio of its initial density to Es, and Ng is its density at time t.
-/

open Real

namespace ReversibleLangmuirUptakeOfTriethylPhosphate

/-- The time derivative of the density on an initially clean wafer equals the adsorption rate per unit area, a·(Ss − Nt), minus the desorption rate per unit area, b·Nt. -/
theorem clean_wafer_density_satisfies_balance (a b Ss t Nt : ℝ) (ha : 0 < a) (hb : 0 < b) (hSs : 0 < Ss) (ht : 0 < t)
    (eNt : Nt = a * Ss / (a + b) * (1 - exp ((-(a + b)) * t))) :
    deriv (fun t ↦ a * Ss / (a + b) * (1 - exp ((-(a + b)) * t))) t = a * (Ss - Nt) - b * Nt := by
  subst eNt
  have hder : HasDerivAt (fun t ↦ a * Ss / (a + b) * (1 - exp ((-(a + b)) * t))) _ t :=
    (((hasDerivAt_id' _).const_mul (-(a + b))).exp.const_sub 1).const_mul (a * Ss / (a + b))
  rw [hder.deriv]
  field_simp
  ring

/-- The expression for the density on an initially clean wafer gives zero at time zero. -/
theorem clean_wafer_density_zero_at_start (a b Ss : ℝ) (ha : 0 < a) (hb : 0 < b) (hSs : 0 < Ss) :
    a * Ss / (a + b) * (1 - exp ((-(a + b)) * 0)) = 0 := by
  norm_num

/-- If the adsorption rate per empty site is b·L/(Ss − L), the steady density equals the allowed density L. -/
theorem steady_density_eq_allowed_at_threshold_rate (b Ss L : ℝ) (hb : 0 < b) (hSs : 0 < Ss) (hL : 0 < L) (hne : b * L / (Ss - L) + b ≠ 0)
    (hne1 : Ss - L ≠ 0) :
    b * L / (Ss - L) * Ss / (b * L / (Ss - L) + b) = L := by
  grind

/-- For a wafer with initial density u·Es, the time derivative of the density Ng equals the adsorption rate per unit area, a·(Ss − Ng), minus the desorption rate per unit area, b·Ng. -/
theorem preloaded_wafer_density_satisfies_balance (a b Ss t u Es Ng : ℝ) (ha : 0 < a) (hb : 0 < b) (hSs : 0 < Ss) (ht : 0 < t) (hu : 0 < u)
    (eEs : Es = a * Ss / (a + b)) (eNg : Ng = Es + (u * Es - Es) * exp ((-(a + b)) * t)) :
    deriv (fun t ↦ a * Ss / (a + b) + (u * (a * Ss / (a + b)) - a * Ss / (a + b)) * exp ((-(a + b)) * t)) t = a * (Ss - Ng) - b * Ng := by
  subst eNg eEs
  have hder : HasDerivAt (fun t ↦ a * Ss / (a + b) + (u * (a * Ss / (a + b)) - a * Ss / (a + b)) * exp ((-(a + b)) * t)) _ t :=
    (((hasDerivAt_id' _).const_mul (-(a + b))).exp.const_mul (u * (a * Ss / (a + b)) - a * Ss / (a + b))).const_add (a * Ss / (a + b))
  rw [hder.deriv]
  field_simp
  ring

end ReversibleLangmuirUptakeOfTriethylPhosphate
